import Mathlib

/-!
# Convergence ratio of the shifted power method and the optimal shift

The power method repeatedly applies H−sI to a vector, where H is a Hermitian matrix with nondegenerate lowest eigenvalue and s is a real shift. Here ea is the lowest eigenvalue of H, eb the second lowest (in the difference of squares, any higher one) and ec the highest. The gap is gg = eb−ea and the spectral width is ww = ec−ea.

For s > (ea+ec)/2, the eigenvalue ea−s dominates in modulus. The convergence ratio, the second largest eigenvalue modulus of H−sI divided by the largest, then has two branches, taken as given: (ec−s)/(s−ea) for s ≤ s⋆ (low-shift branch) and (s−eb)/(s−ea) for s ≥ s⋆ (high-shift branch). The midpoint s⋆ = (eb+ec)/2 is the optimal shift.

The symbol x is the distance of s from s⋆. In formulas containing x, energies are measured from ea, so s⋆ = (ww+gg)/2.
-/

open Real

namespace ConvergenceRatioOfTheShiftedPower

/-- The squares of the shifted eigenvalues ea − s and eb − s differ by (eb − ea)(2s − ea − eb). -/
theorem shifted_eigenvalues_difference_of_squares (ea eb s : ℝ) :
    (ea - s) ^ 2 - (eb - s) ^ 2 = (eb - ea) * (2 * s - ea - eb) := by
  ring

/-- For s ≠ ea, the derivative of the low-shift branch with respect to s is minus the spectral width divided by (s − ea)². -/
theorem low_shift_branch_derivative (ea ec s : ℝ) (hne : s - ea ≠ 0) (hne1 : (s - ea) ^ 2 ≠ 0) :
    deriv (fun s ↦ (ec - s) / (s - ea)) s = (-(ec - ea)) / (s - ea) ^ 2 := by
  have hder : HasDerivAt (fun s ↦ (ec - s) / (s - ea)) _ s :=
    ((hasDerivAt_id' _).const_sub ec).fun_div ((hasDerivAt_id' _).sub_const ea) hne
  rw [hder.deriv]
  ring

/-- For s ≠ ea, the derivative of the high-shift branch with respect to s is the gap divided by (s − ea)². -/
theorem high_shift_branch_derivative (ea eb s : ℝ) (hne : s - ea ≠ 0) (hne1 : (s - ea) ^ 2 ≠ 0) :
    deriv (fun s ↦ (s - eb) / (s - ea)) s = (eb - ea) / (s - ea) ^ 2 := by
  have hder : HasDerivAt (fun s ↦ (s - eb) / (s - ea)) _ s :=
    ((hasDerivAt_id' _).sub_const eb).fun_div ((hasDerivAt_id' _).sub_const ea) hne
  rw [hder.deriv]
  ring

/-- At the shift s⋆ = (eb + ec)/2, the low-shift branch has the value (ec − eb)/(ec + eb − 2ea), provided the denominators are nonzero. -/
theorem low_shift_branch_at_midpoint (ea eb ec : ℝ) (hne : (eb + ec) / 2 - ea ≠ 0) (hne1 : ec + eb - 2 * ea ≠ 0) :
    (ec - (eb + ec) / 2) / ((eb + ec) / 2 - ea) = (ec - eb) / (ec + eb - 2 * ea) := by
  grind

/-- At the shift s⋆ = (eb + ec)/2, the high-shift branch also has the value (ec − eb)/(ec + eb − 2ea), provided the denominators are nonzero. -/
theorem high_shift_branch_at_midpoint (ea eb ec : ℝ) (hne : (eb + ec) / 2 - ea ≠ 0) (hne1 : ec + eb - 2 * ea ≠ 0) :
    ((eb + ec) / 2 - eb) / ((eb + ec) / 2 - ea) = (ec - eb) / (ec + eb - 2 * ea) := by
  grind

/-- With eb = ea + gg and ec = ea + ww for positive gap and width, the ratio (ec − eb)/(ec + eb − 2ea) at s⋆ equals (1 − gg/ww)/(1 + gg/ww). -/
theorem midpoint_ratio_in_terms_of_gap_over_width (ea gg ww : ℝ) (hgg : 0 < gg) (hww : 0 < ww) (hne : ea + ww + (ea + gg) - 2 * ea ≠ 0) :
    (ea + ww - (ea + gg)) / (ea + ww + (ea + gg) - 2 * ea) = (1 - gg / ww) / (1 + gg / ww) := by
  grind

/-- At a shift x > 0 above s⋆, the high-shift branch equals ((ww − gg)/2 + x)/((ww + gg)/2 + x). -/
theorem high_shift_branch_above_midpoint (gg ww x : ℝ) (hgg : 0 < gg) (hww : 0 < ww) (hx : 0 < x) :
    ((ww + gg) / 2 + x - gg) / ((ww + gg) / 2 + x) = ((ww - gg) / 2 + x) / ((ww + gg) / 2 + x) := by
  ring

/-- At a shift x > 0 below s⋆, the low-shift branch equals ((ww − gg)/2 + x)/((ww + gg)/2 − x), provided the denominator is nonzero. -/
theorem low_shift_branch_below_midpoint (gg ww x : ℝ) (hgg : 0 < gg) (hww : 0 < ww) (hx : 0 < x) (hne : (ww + gg) / 2 - x ≠ 0) :
    (ww - ((ww + gg) / 2 - x)) / ((ww + gg) / 2 - x) = ((ww - gg) / 2 + x) / ((ww + gg) / 2 - x) := by
  ring

end ConvergenceRatioOfTheShiftedPower
